import Mathlib

/-!
# Extracting oxide charges from flatband voltage versus oxide thickness

An oxide on silicon is etched to different thicknesses d, with a planar gate on each spot. All spots share the same uniform bulk charge density, fixed Si–SiO₂ interface charge and work function difference. The flatband voltage, obtained from Gauss's law, is taken as a premise:

V(d) = p − q·d/ep − r·d²/(2·ep).

Here ep is the oxide permittivity, q the interface charge per area (not the elementary charge), r the bulk charge per volume, and p the gate-minus-silicon work function difference expressed as a voltage. The symbols a and b are true oxide thicknesses of two spots, and g is the thickness step between spots at a, a + g and a + 2g. A gauge reading too high by s records the thickness y, so the true thickness is y − s. The theorems are algebraic identities, stated with all symbols, including p, positive.
-/

open Real

namespace ExtractingOxideChargesFromFlatbandVoltage

/-- For three equally spaced thicknesses, the second difference V(a) − 2V(a + g) + V(a + 2g) of the flatband voltage, multiplied by −ep/g², equals the bulk charge density r. -/
theorem bulk_charge_density_from_second_difference (ep q r p g a : ℝ) (hep : 0 < ep) (hq : 0 < q) (hr : 0 < r) (hp : 0 < p) (hg : 0 < g)
    (ha : 0 < a) :
    (-ep) * (p - q * a / ep - r * a ^ 2 / (2 * ep) - 2 * (p - q * (a + g) / ep - r * (a + g) ^ 2 / (2 * ep)) + (p - q * (a + 2 * g) / ep - r * (a + 2 * g) ^ 2 / (2 * ep))) / g ^ 2 = r := by
  field_simp
  ring

/-- The slope of the flatband voltage between thicknesses a and a + g, multiplied by −ep, gives the interface charge q after r times the mean thickness (2a + g)/2 is subtracted. -/
theorem interface_charge_from_slope_minus_bulk_correction (ep q r p g a : ℝ) (hep : 0 < ep) (hq : 0 < q) (hr : 0 < r) (hp : 0 < p) (hg : 0 < g)
    (ha : 0 < a) :
    (-ep) * (p - q * (a + g) / ep - r * (a + g) ^ 2 / (2 * ep) - (p - q * a / ep - r * a ^ 2 / (2 * ep))) / g - r * (2 * a + g) / 2 = q := by
  field_simp
  ring

/-- The apparent interface charge, −ep times the slope of the straight line through the flatband voltages at two different thicknesses a and b, equals q + r·(a + b)/2. -/
theorem two_point_line_overestimates_interface_charge (ep q r p a b : ℝ) (hep : 0 < ep) (hq : 0 < q) (hr : 0 < r) (hp : 0 < p) (ha : 0 < a)
    (hb : 0 < b) (hne : b - a ≠ 0) :
    (-ep) * (p - q * b / ep - r * b ^ 2 / (2 * ep) - (p - q * a / ep - r * a ^ 2 / (2 * ep))) / (b - a) = q + r * (a + b) / 2 := by
  field_simp
  ring

/-- The straight line through the flatband voltages at two different thicknesses a and b, extrapolated to zero thickness, gives the apparent work function difference p + r·a·b/(2·ep). -/
theorem two_point_line_overestimates_work_function_difference (ep q r p a b : ℝ) (hep : 0 < ep) (hq : 0 < q) (hr : 0 < r) (hp : 0 < p) (ha : 0 < a)
    (hb : 0 < b) (hne : b - a ≠ 0) :
    p - q * a / ep - r * a ^ 2 / (2 * ep) - a * (p - q * b / ep - r * b ^ 2 / (2 * ep) - (p - q * a / ep - r * a ^ 2 / (2 * ep))) / (b - a) = p + r * a * b / (2 * ep) := by
  field_simp
  ring

end ExtractingOxideChargesFromFlatbandVoltage
